import Mathlib

/-!
# Excess and mixing functions of a binary liquid solution

A binary liquid solution has the molar excess Gibbs energy x₁x₂[w + k1(x₁ − x₂)], where x₁ and x₂ are the mole fractions. The references are the pure liquids at the temperature and pressure of the solution. n1 and n2 are the amounts of the components, ns is their sum, and Gx is the excess Gibbs energy of the whole solution. e1 and e2 are the excess chemical potentials RT ln γ₁ and RT ln γ₂, with activity coefficients γ₁ and γ₂. th is the temperature T, rr the gas constant R, y the mole fraction x₁, and q the pressure minus a fixed reference pressure. Where temperature or pressure varies, w is written out as hs − th·ss + vs·q, with constant hs, ss, vs and k1. All parameters and variables are taken as positive.
-/

open Real

namespace ExcessAndMixingFunctionsOfA

/-- The derivative of the total excess Gibbs energy with respect to the amount of component 1, at fixed amount of component 2, is e1 = x₂²[w + k1(3x₁ − x₂)]. -/
theorem deriv_excess_gibbs_wrt_n1_eq_excess_potential (n1 n2 w k1 ns e1 : ℝ) (hn1 : 0 < n1) (hn2 : 0 < n2) (hw : 0 < w) (hk1 : 0 < k1)
    (ens : ns = n1 + n2) (ee1 : e1 = (n2 / ns) ^ 2 * (w + k1 * (3 * n1 - n2) / ns)) :
    deriv (fun n1 ↦ n1 * n2 / (n1 + n2) * (w + k1 * (n1 - n2) / (n1 + n2))) n1 = e1 := by
  subst ee1 ens
  have hder : HasDerivAt (fun n1 ↦ n1 * n2 / (n1 + n2) * (w + k1 * (n1 - n2) / (n1 + n2))) _ n1 :=
    (((hasDerivAt_id' _).mul_const n2).fun_div ((hasDerivAt_id' _).add_const n2) (by positivity)).fun_mul (((((hasDerivAt_id' _).sub_const n2).const_mul k1).fun_div ((hasDerivAt_id' _).add_const n2) (by positivity)).const_add w)
  rw [hder.deriv]
  field_simp
  ring

/-- The derivative of the total excess Gibbs energy with respect to the amount of component 2, at fixed amount of component 1, is e2 = x₁²[w + k1(x₁ − 3x₂)]. -/
theorem deriv_excess_gibbs_wrt_n2_eq_excess_potential (n1 n2 w k1 ns e2 : ℝ) (hn1 : 0 < n1) (hn2 : 0 < n2) (hw : 0 < w) (hk1 : 0 < k1)
    (ens : ns = n1 + n2) (ee2 : e2 = (n1 / ns) ^ 2 * (w + k1 * (n1 - 3 * n2) / ns)) :
    deriv (fun n2 ↦ n1 * n2 / (n1 + n2) * (w + k1 * (n1 - n2) / (n1 + n2))) n2 = e2 := by
  subst ee2 ens
  have hder : HasDerivAt (fun n2 ↦ n1 * n2 / (n1 + n2) * (w + k1 * (n1 - n2) / (n1 + n2))) _ n2 :=
    (((hasDerivAt_id' _).const_mul n1).fun_div ((hasDerivAt_id' _).const_add n1) (by positivity)).fun_mul (((((hasDerivAt_id' _).const_sub n1).const_mul k1).fun_div ((hasDerivAt_id' _).const_add n1) (by positivity)).const_add w)
  rw [hder.deriv]
  field_simp
  ring

/-- The excess chemical potentials, each multiplied by the amount of its component, add up to the total excess Gibbs energy. -/
theorem excess_gibbs_eq_sum_amount_mul_excess_potential (n1 n2 w k1 ns Gx e1 e2 : ℝ) (hn1 : 0 < n1) (hn2 : 0 < n2) (hw : 0 < w) (hk1 : 0 < k1)
    (ens : ns = n1 + n2) (eGx : Gx = n1 * n2 / ns * (w + k1 * (n1 - n2) / ns))
    (ee1 : e1 = (n2 / ns) ^ 2 * (w + k1 * (3 * n1 - n2) / ns))
    (ee2 : e2 = (n1 / ns) ^ 2 * (w + k1 * (n1 - 3 * n2) / ns)) :
    n1 * e1 + n2 * e2 = Gx := by
  subst ee2 ee1 eGx ens
  field_simp
  ring

/-- The excess chemical potentials satisfy the Gibbs–Duhem relation for a change in the amount of component 1: n1 ∂e1/∂n1 = −n2 ∂e2/∂n1. -/
theorem gibbs_duhem_excess_potentials_wrt_n1 (n1 n2 w k1 : ℝ) (hn1 : 0 < n1) (hn2 : 0 < n2) (hw : 0 < w) (hk1 : 0 < k1) :
    n1 * deriv (fun n1 ↦ (n2 / (n1 + n2)) ^ 2 * (w + k1 * (3 * n1 - n2) / (n1 + n2))) n1 = (-n2) * deriv (fun n1 ↦ (n1 / (n1 + n2)) ^ 2 * (w + k1 * (n1 - 3 * n2) / (n1 + n2))) n1 := by
  have hder1 : HasDerivAt (fun n1 ↦ (n2 / (n1 + n2)) ^ 2 * (w + k1 * (3 * n1 - n2) / (n1 + n2))) _ n1 :=
    (((hasDerivAt_const _ n2).fun_div ((hasDerivAt_id' _).add_const n2) (by positivity)).fun_pow 2).fun_mul ((((((hasDerivAt_id' _).const_mul 3).sub_const n2).const_mul k1).fun_div ((hasDerivAt_id' _).add_const n2) (by positivity)).const_add w)
  have hder2 : HasDerivAt (fun n1 ↦ (n1 / (n1 + n2)) ^ 2 * (w + k1 * (n1 - 3 * n2) / (n1 + n2))) _ n1 :=
    (((hasDerivAt_id' _).fun_div ((hasDerivAt_id' _).add_const n2) (by positivity)).fun_pow 2).fun_mul (((((hasDerivAt_id' _).sub_const (3 * n2)).const_mul k1).fun_div ((hasDerivAt_id' _).add_const n2) (by positivity)).const_add w)
  rw [hder1.deriv, hder2.deriv]
  ring

/-- The derivative of the total Gibbs energy of mixing with respect to the amount of component 1, at fixed amount of component 2, is the excess chemical potential e1 plus the ideal term RT ln x₁. -/
theorem deriv_gibbs_of_mixing_wrt_n1 (n1 n2 w k1 th rr ns e1 : ℝ) (hn1 : 0 < n1) (hn2 : 0 < n2) (hw : 0 < w) (hk1 : 0 < k1)
    (hth : 0 < th) (hrr : 0 < rr) (ens : ns = n1 + n2)
    (ee1 : e1 = (n2 / ns) ^ 2 * (w + k1 * (3 * n1 - n2) / ns)) :
    deriv (fun n1 ↦ n1 * n2 / (n1 + n2) * (w + k1 * (n1 - n2) / (n1 + n2)) + rr * th * (n1 * log (n1 / (n1 + n2)) + n2 * log (n2 / (n1 + n2)))) n1 = e1 + rr * th * log (n1 / ns) := by
  subst ee1 ens
  have hder : HasDerivAt (fun n1 ↦ n1 * n2 / (n1 + n2) * (w + k1 * (n1 - n2) / (n1 + n2)) + rr * th * (n1 * log (n1 / (n1 + n2)) + n2 * log (n2 / (n1 + n2)))) _ n1 :=
    ((((hasDerivAt_id' _).mul_const n2).fun_div ((hasDerivAt_id' _).add_const n2) (by positivity)).fun_mul (((((hasDerivAt_id' _).sub_const n2).const_mul k1).fun_div ((hasDerivAt_id' _).add_const n2) (by positivity)).const_add w)).fun_add ((((hasDerivAt_id' _).fun_mul (((hasDerivAt_id' _).fun_div ((hasDerivAt_id' _).add_const n2) (by positivity)).log (by positivity))).fun_add ((((hasDerivAt_const _ n2).fun_div ((hasDerivAt_id' _).add_const n2) (by positivity)).log (by positivity)).const_mul n2)).const_mul (rr * th))
  rw [hder.deriv]
  field_simp
  ring

/-- The molar enthalpy of mixing, obtained as −T² times the temperature derivative of the molar Gibbs energy of mixing divided by T, is y(1 − y)[hs + vs·q + k1(2y − 1)]. -/
theorem enthalpy_of_mixing_from_temperature_deriv (k1 th hs ss vs q rr y : ℝ) (hk1 : 0 < k1) (hth : 0 < th) (hhs : 0 < hs) (hss : 0 < ss)
    (hvs : 0 < vs) (hq : 0 < q) (hrr : 0 < rr) (hy : 0 < y) :
    (-th ^ 2) * deriv (fun th ↦ (y * (1 - y) * (hs - th * ss + vs * q + k1 * (2 * y - 1)) + rr * th * (y * log y + (1 - y) * log (1 - y))) / th) th = y * (1 - y) * (hs + vs * q + k1 * (2 * y - 1)) := by
  have hder : HasDerivAt (fun th ↦ (y * (1 - y) * (hs - th * ss + vs * q + k1 * (2 * y - 1)) + rr * th * (y * log y + (1 - y) * log (1 - y))) / th) _ th :=
    (((((((hasDerivAt_id' _).mul_const ss).const_sub hs).add_const (vs * q)).add_const (k1 * (2 * y - 1))).const_mul (y * (1 - y))).fun_add (((hasDerivAt_id' _).const_mul rr).mul_const (y * log y + (1 - y) * log (1 - y)))).fun_div (hasDerivAt_id' _) (by positivity)
  rw [hder.deriv]
  field_simp
  ring

/-- The molar entropy of mixing, obtained as minus the temperature derivative of the molar Gibbs energy of mixing, becomes y(1 − y)ss when R(x₁ ln x₁ + x₂ ln x₂) is added. This is the molar excess entropy. -/
theorem excess_entropy_from_temperature_deriv (k1 th hs ss vs q rr y : ℝ) (hk1 : 0 < k1) (hth : 0 < th) (hhs : 0 < hs) (hss : 0 < ss)
    (hvs : 0 < vs) (hq : 0 < q) (hrr : 0 < rr) (hy : 0 < y) :
    (-deriv (fun th ↦ y * (1 - y) * (hs - th * ss + vs * q + k1 * (2 * y - 1)) + rr * th * (y * log y + (1 - y) * log (1 - y))) th) + rr * (y * log y + (1 - y) * log (1 - y)) = y * (1 - y) * ss := by
  have hder : HasDerivAt (fun th ↦ y * (1 - y) * (hs - th * ss + vs * q + k1 * (2 * y - 1)) + rr * th * (y * log y + (1 - y) * log (1 - y))) _ th :=
    ((((((hasDerivAt_id' _).mul_const ss).const_sub hs).add_const (vs * q)).add_const (k1 * (2 * y - 1))).const_mul (y * (1 - y))).fun_add (((hasDerivAt_id' _).const_mul rr).mul_const (y * log y + (1 - y) * log (1 - y)))
  rw [hder.deriv]
  ring

/-- The molar volume of mixing, obtained as the derivative of the molar Gibbs energy of mixing with respect to the pressure difference q, is y(1 − y)vs. -/
theorem volume_of_mixing_from_pressure_deriv (k1 th hs ss vs q rr y : ℝ) (hk1 : 0 < k1) (hth : 0 < th) (hhs : 0 < hs) (hss : 0 < ss)
    (hvs : 0 < vs) (hq : 0 < q) (hrr : 0 < rr) (hy : 0 < y) :
    deriv (fun q ↦ y * (1 - y) * (hs - th * ss + vs * q + k1 * (2 * y - 1)) + rr * th * (y * log y + (1 - y) * log (1 - y))) q = y * (1 - y) * vs := by
  have hder : HasDerivAt (fun q ↦ y * (1 - y) * (hs - th * ss + vs * q + k1 * (2 * y - 1)) + rr * th * (y * log y + (1 - y) * log (1 - y))) _ q :=
    (((((hasDerivAt_id' _).const_mul vs).const_add (hs - th * ss)).add_const (k1 * (2 * y - 1))).const_mul (y * (1 - y))).add_const (rr * th * (y * log y + (1 - y) * log (1 - y)))
  rw [hder.deriv]
  ring

end ExcessAndMixingFunctionsOfA
